import Mathlib

/-!
# Algebraic steps of the Knyazev–Neymeyr bound for preconditioned inverse iteration

The iteration is x′=x−T(Hx−λx), with H a positive definite Hamiltonian matrix, λ and λ′ the Rayleigh quotients of x and x′, and preconditioner T satisfying ‖I−TH‖≤gg<1 in the H-norm. The energy λ lies between neighbouring levels la<lb. The bound reads Δ(λ′)≤sg²·Δ(λ), where Δ(λ)=(λ−la)/(lb−λ), sg=gg+(1−gg)·qq/pp, pp=1/la and qq=1/lb; also dd=pp−qq.

The weights wu and wv=1−wu satisfy 1/λ=wu·pp+wv·qq. The target for 1/λ′ is nus (also written nf), the mean with wv rescaled by sg² and normalisation Dn. The variable b is an eigenvalue of H⁻¹ (in the derivative of Δ, an energy); yy and zz are the corresponding components of √H·x, normalised, and √H·x′/λ. The preconditioner constraint has multiplier nf+af, and aa=(1−gg)·qq/gg is the chosen af.

A two-level mixture with squared amplitude ratio ww (upper over lower) has energy lmix; stepratio is the factor multiplying ww in one step with T=(1−gg)H⁻¹.
-/

open Real

namespace AlgebraicStepsOfTheKnyazevNeymeyr

/-- The derivative of Δ(b) = (b − la)/(lb − b) with respect to the energy b is (lb − la)/(lb − b)², for b ≠ lb. -/
theorem deriv_relative_energy_position (b la lb : ℝ) (hb : 0 < b) (hla : 0 < la) (hlb : 0 < lb) (hne : lb - b ≠ 0)
    (hne1 : (lb - b) ^ 2 ≠ 0) :
    deriv (fun b ↦ (b - la) / (lb - b)) b = (lb - la) / (lb - b) ^ 2 := by
  have hder : HasDerivAt (fun b ↦ (b - la) / (lb - b)) _ b :=
    ((hasDerivAt_id' _).sub_const la).fun_div ((hasDerivAt_id' _).const_sub lb) hne
  rw [hder.deriv]
  ring

/-- For a two-level mixture of energy lmix and T = (1 − gg)H⁻¹, the squared ratio of the factors multiplying the upper and lower amplitudes equals [(gg + (1 − gg)·lmix/lb)/(gg + (1 − gg)·lmix/la)]². -/
theorem two_level_step_ratio (la lb ww gg lmix stepratio : ℝ) (hla : 0 < la) (hlb : 0 < lb) (hww : 0 < ww)
    (hgg : 0 < gg) (hne : 1 - (1 - gg) * (la - lmix) / la ≠ 0)
    (hne1 : gg + (1 - gg) * lmix / la ≠ 0) (elmix : lmix = (la + ww * lb) / (1 + ww))
    (estepratio : stepratio = ((1 - (1 - gg) * (lb - lmix) / lb) / (1 - (1 - gg) * (la - lmix) / la)) ^ 2) :
    stepratio = ((gg + (1 - gg) * lmix / lb) / (gg + (1 - gg) * lmix / la)) ^ 2 := by
  subst estepratio elmix
  field_simp
  ring

/-- The factor sg times the reciprocal lower level, minus the reciprocal upper level, equals gg times the gap dd between the reciprocal levels. -/
theorem scaled_reciprocal_level_difference (qq dd gg pp sg : ℝ) (hqq : 0 < qq) (hdd : 0 < dd) (hgg : 0 < gg) (epp : pp = qq + dd)
    (esg : sg = gg + (1 - gg) * qq / pp) :
    sg * pp - qq = gg * dd := by
  subst esg epp
  field_simp
  ring

/-- The reciprocal lower level times 1 − sg equals 1 − gg times the gap dd between the reciprocal levels. -/
theorem one_minus_convergence_factor_from_gap (qq dd gg pp sg : ℝ) (hqq : 0 < qq) (hdd : 0 < dd) (hgg : 0 < gg) (epp : pp = qq + dd)
    (esg : sg = gg + (1 - gg) * qq / pp) :
    pp * (1 - sg) = (1 - gg) * dd := by
  subst esg epp
  field_simp
  ring

/-- The reciprocal lower level pp minus the target value nus equals sg²·wv·dd/Dn. -/
theorem target_distance_from_reciprocal_lower_level (qq dd gg wu pp sg wv Dn nus : ℝ) (hqq : 0 < qq) (hdd : 0 < dd) (hgg : 0 < gg)
    (hwu : 0 < wu) (hne : Dn ≠ 0) (epp : pp = qq + dd) (esg : sg = gg + (1 - gg) * qq / pp)
    (ewv : wv = 1 - wu) (eDn : Dn = wu + sg ^ 2 * wv)
    (enus : nus = (wu * pp + sg ^ 2 * wv * qq) / Dn) :
    pp - nus = sg ^ 2 * wv * dd / Dn := by
  subst enus eDn ewv esg epp
  grind

/-- The target value nus minus the reciprocal upper level qq equals wu·dd/Dn. -/
theorem target_distance_from_reciprocal_upper_level (qq dd gg wu pp sg wv Dn nus : ℝ) (hqq : 0 < qq) (hdd : 0 < dd) (hgg : 0 < gg)
    (hwu : 0 < wu) (hne : Dn ≠ 0) (epp : pp = qq + dd) (esg : sg = gg + (1 - gg) * qq / pp)
    (ewv : wv = 1 - wu) (eDn : Dn = wu + sg ^ 2 * wv)
    (enus : nus = (wu * pp + sg ^ 2 * wv * qq) / Dn) :
    nus - qq = wu * dd / Dn := by
  subst enus eDn ewv esg epp
  grind

/-- For positive values of the variables, one component (b − nf)·zz² of the quadratic form plus the constraint term (nf + af)·(zz − b·yy)² equals b + af times a square, plus a remainder that does not contain zz. -/
theorem complete_square_in_eigencomponent (b af nf zz yy : ℝ) (hb : 0 < b) (haf : 0 < af) (hnf : 0 < nf) (hzz : 0 < zz)
    (hyy : 0 < yy) :
    (b - nf) * zz ^ 2 + (nf + af) * (zz - b * yy) ^ 2 = (b + af) * (zz - (nf + af) * b * yy / (b + af)) ^ 2 + (nf + af) * b ^ 2 * (b - nf) * yy ^ 2 / (b + af) := by
  field_simp
  ring

/-- With the chosen shift aa, the factor qq·(pp + aa)/(pp·(qq + aa)) equals sg. This factor multiplies the ratio of the components at qq and pp when the completed squares vanish. -/
theorem chosen_shift_gives_convergence_factor (qq dd gg aa pp sg : ℝ) (hqq : 0 < qq) (hdd : 0 < dd) (hgg : 0 < gg)
    (hne : pp * (qq + aa) ≠ 0) (eaa : aa = (1 - gg) * qq / gg) (epp : pp = qq + dd)
    (esg : sg = gg + (1 - gg) * qq / pp) :
    qq * (pp + aa) / (pp * (qq + aa)) = sg := by
  subst esg epp eaa
  field_simp
  ring

/-- The reciprocal upper level qq plus the chosen shift aa equals qq/gg. -/
theorem shifted_reciprocal_upper_level (qq gg aa : ℝ) (hqq : 0 < qq) (hgg : 0 < gg) (eaa : aa = (1 - gg) * qq / gg) :
    qq + aa = qq / gg := by
  subst eaa
  field_simp
  ring

/-- The reciprocal lower level pp plus the chosen shift aa equals sg·pp/gg. -/
theorem shifted_reciprocal_lower_level (qq dd gg aa pp sg : ℝ) (hqq : 0 < qq) (hdd : 0 < dd) (hgg : 0 < gg)
    (eaa : aa = (1 - gg) * qq / gg) (epp : pp = qq + dd) (esg : sg = gg + (1 - gg) * qq / pp) :
    pp + aa = sg * pp / gg := by
  subst esg epp eaa
  field_simp

/-- The fraction b²(b − nf)/(b + af) left by completing the square equals a quadratic polynomial in b minus af²(nf + af)/(b + af). -/
theorem remainder_fraction_polynomial_division (b af nf : ℝ) (hb : 0 < b) (haf : 0 < af) (hnf : 0 < nf) :
    b ^ 2 * (b - nf) / (b + af) = b ^ 2 - (nf + af) * b + af * (nf + af) - af ^ 2 * (nf + af) / (b + af) := by
  field_simp
  ring

/-- For the chosen shift aa, the fraction aa/(qq + aa) equals the preconditioner's quality 1 − gg. -/
theorem shift_fraction_eq_preconditioner_quality (qq gg aa : ℝ) (hqq : 0 < qq) (hgg : 0 < gg) (hne : qq + aa ≠ 0)
    (eaa : aa = (1 - gg) * qq / gg) :
    aa / (qq + aa) = 1 - gg := by
  subst eaa
  field_simp
  ring

end AlgebraicStepsOfTheKnyazevNeymeyr
